import Mathlib

/-!
# Dopant trapping at the surface of a nanowire

A long, closed wire of radius a holds a dilute dopant in equilibrium at temperature T. Its surface carries N_s identical, independent traps per unit area, each binding at most one atom with energy E_b. The core has N_L sites per unit volume and dopant concentration C; N_t is the total dopant per unit volume, trapped atoms included. The trap occupancy follows the Langmuir isotherm θ = C/(C + C₀), with C₀ = N_L·exp(−E_b/(k_B·T)).

In the theorems, x = C/N_t is the fraction of dopant left in the core, ep = C₀/N_t, and sv = 2N_s/(a·N_t) is the number of traps per dopant atom. Thus θ = x/(x + ep), and conservation of atoms, 1 = x + sv·θ, has the positive root x = (1 − sv − ep + √((1 − sv − ep)² + 4·ep))/2. The threshold radius corresponds to sv = 1.
-/

open Real

namespace DopantTrappingAtTheSurfaceOf

/-- For the Langmuir occupancy θ = x/(x + ep), the ratio θ/(1 − θ) of occupied to empty traps equals x/ep. -/
theorem occupied_to_empty_trap_ratio (x ep : ℝ) (hx : 0 < x) (hep : 0 < ep) (hne : 1 - x / (x + ep) ≠ 0) :
    x / (x + ep) / (1 - x / (x + ep)) = x / ep := by
  grind

/-- The number of traps per dopant atom times the derivative of the Langmuir occupancy with respect to the core fraction x, at fixed ep, equals sv·ep/(x + ep)². -/
theorem traps_per_atom_times_occupancy_slope (x sv ep : ℝ) (hx : 0 < x) (hsv : 0 < sv) (hep : 0 < ep) :
    sv * deriv (fun x ↦ x / (x + ep)) x = sv * ep / (x + ep) ^ 2 := by
  have hder : HasDerivAt (fun x ↦ x / (x + ep)) _ x :=
    (hasDerivAt_id' _).fun_div ((hasDerivAt_id' _).add_const ep) (by positivity)
  rw [hder.deriv]
  ring

/-- At the threshold sv = 1, where traps and dopant atoms are equal in number, the root formula for the core fraction reduces to (√(ep² + 4·ep) − ep)/2. -/
theorem core_fraction_at_threshold_radius (ep : ℝ) (hep : 0 < ep) :
    (1 - 1 - ep + √((1 - 1 - ep) ^ 2 + 4 * ep)) / 2 = (√(ep ^ 2 + 4 * ep) - ep) / 2 := by
  ring

end DopantTrappingAtTheSurfaceOf
